import Mathlib

/-!
# Boyer self-energy of a perfectly conducting spherical shell: Debye variables, leading term and stress

A perfectly conducting, infinitely thin spherical shell of radius r in vacuum shifts the electromagnetic zero-point energy. Modes of wavenumber k are weighted by exp(−εk), with cutoff length ε. For angular momentum l and imaginary wavenumber iκ, the radial equation is f″(x) = V·f(x), with x = κr and V = 1 + l(l+1)/x². The Debye variables are nu = l + 1/2, z = x/nu and tt = 1/√(1+z²).

With a = nu·ε/r, Jthree and Jfour stand for ∫₀^∞ cos(az)/(1+z²)ⁿ dz with n = 3 and 4; their closed forms are assumed. phia is the contribution of angular momentum l to the energy at leading Debye order, in units of ħc/r.

As ε → 0, the energy is E = b/r, where b = Cħc with C a positive number. The outward stress is defined by virtual work as −(dE/dr)/(4πr²).
-/

open Real

namespace BoyerSelfEnergyOfAPerfectly

/-- For positive z and nu, the coefficient V = 1 + (nu² − 1/4)/(nu·z)² of the radial equation equals 1/(z·tt)² − 1/(4·nu²·z²). -/
theorem radial_potential_in_debye_variables (z nu tt : ℝ) (hz : 0 < z) (hnu : 0 < nu) (ett : tt = 1 / √(1 + z ^ 2)) :
    1 + (nu ^ 2 - 1 / 4) / (nu * z) ^ 2 = 1 / (z * tt) ^ 2 - 1 / (4 * nu ^ 2 * z ^ 2) := by
  subst ett
  field_simp
  rw [Real.sq_sqrt (by positivity)]
  ring

/-- For a > 0, given the closed forms of Jthree and Jfour, the leading Debye term −3(Jthree − Jfour)/(2π) equals phia = −(3 + 3a − a³)·exp(−a)/64. -/
theorem leading_debye_term_from_fourier_integrals (a Jfour Jthree phia : ℝ) (ha : 0 < a)
    (eJfour : Jfour = π * (15 + 15 * a + 6 * a ^ 2 + a ^ 3) * exp (-a) / 96)
    (eJthree : Jthree = π * (3 + 3 * a + a ^ 2) * exp (-a) / 16)
    (ephia : phia = (-(3 + 3 * a - a ^ 3)) * exp (-a) / 64) :
    (-3) * (Jthree - Jfour) / (2 * π) = phia := by
  subst ephia eJthree eJfour
  field_simp
  ring

/-- For an energy E = b/r with positive b and r, the outward stress −(dE/dr)/(4πr²) equals E/(4πr³). -/
theorem stress_of_energy_inverse_in_radius (b r : ℝ) (hb : 0 < b) (hr : 0 < r) :
    (-deriv (fun r ↦ b / r) r) / (4 * π * r ^ 2) = b / r / (4 * π * r ^ 3) := by
  have hder : HasDerivAt (fun r ↦ b / r) _ r :=
    (hasDerivAt_const _ b).fun_div (hasDerivAt_id' _) (by positivity)
  rw [hder.deriv]
  ring

end BoyerSelfEnergyOfAPerfectly
